import Mathlib

/-!
# Field acceleration of oxide breakdown by anode hole injection

An oxide under a constant, uniform electric field breaks down when the hole charge that has crossed unit area reaches a field-independent value. Electrons enter by Fowler-Nordheim tunnelling, with current density proportional to y² exp(-Bs/y). The number of injected holes per electron is proportional to exp(-H/y), where H is the hole tunnelling coefficient.

Here y is the field strength and u = 1/y its reciprocal; Bs is the electron tunnelling coefficient. All quantities are numbers in one consistent set of units. For a fixed hole barrier, H is constant and Gs = Bs + H, so the logarithm of the time to breakdown is -2 log y + Gs/y up to an additive constant. For a hole barrier that falls with the field, H is modelled as Hs exp(-k y), with Hs its prefactor and k its decay rate with field.
-/

open Real

namespace FieldAccelerationOfOxideBreakdownBy

/-- For a fixed hole barrier, the field acceleration, which is minus the derivative of the logarithmic lifetime with respect to the field y, equals Gs/y² + 2/y. -/
theorem field_acceleration_of_fixed_hole_barrier (y Gs : ℝ) (hy : 0 < y) (hGs : 0 < Gs) :
    -deriv (fun y ↦ (-2) * log y + Gs / y) y = Gs / y ^ 2 + 2 / y := by
  have hder : HasDerivAt (fun y ↦ (-2) * log y + Gs / y) _ y :=
    (((hasDerivAt_id' _).log (by positivity)).const_mul (-2)).fun_add ((hasDerivAt_const _ Gs).fun_div (hasDerivAt_id' _) (by positivity))
  rw [hder.deriv]
  ring

/-- For a fixed hole barrier, the slope of the logarithmic lifetime against the reciprocal field u is Gs + 2/u. -/
theorem log_lifetime_slope_in_reciprocal_field (u Gs : ℝ) (hu : 0 < u) (hGs : 0 < Gs) :
    deriv (fun u ↦ 2 * log u + Gs * u) u = Gs + 2 / u := by
  have hder : HasDerivAt (fun u ↦ 2 * log u + Gs * u) _ u :=
    (((hasDerivAt_id' _).log (by positivity)).const_mul 2).fun_add ((hasDerivAt_id' _).const_mul Gs)
  rw [hder.deriv]
  ring

/-- When the hole tunnelling coefficient falls with the field as Hs exp(-k y), the field acceleration is the sum of the tunnelling coefficients divided by y², plus k Hs exp(-k y)/y, plus 2/y. -/
theorem field_acceleration_of_exponentially_falling_hole_coefficient (y Bs Hs k : ℝ) (hy : 0 < y) (hBs : 0 < Bs) (hHs : 0 < Hs) (hk : 0 < k) :
    -deriv (fun y ↦ (-2) * log y + (Bs + Hs * exp ((-k) * y)) / y) y = (Bs + Hs * exp ((-k) * y)) / y ^ 2 + k * Hs * exp ((-k) * y) / y + 2 / y := by
  have hder : HasDerivAt (fun y ↦ (-2) * log y + (Bs + Hs * exp ((-k) * y)) / y) _ y :=
    (((hasDerivAt_id' _).log (by positivity)).const_mul (-2)).fun_add (((((hasDerivAt_id' _).const_mul (-k)).exp.const_mul Hs).const_add Bs).fun_div (hasDerivAt_id' _) (by positivity))
  rw [hder.deriv]
  field_simp
  ring

end FieldAccelerationOfOxideBreakdownBy
